import Mathlib

/-!
# Emitter–photon bound states in a resonator chain and the band edge of a stepped-impedance line

An emitter couples with strength g, in rotating-wave form, to one cell of an infinite lossless resonator chain with hopping Jh > 0 (ħ = 1, one excitation). Energies E are measured from the centre of the band |E| ≤ 2Jh. A bound state's photon amplitude n cells from the emitter is proportional to z^|n|, with E = −Jh(z+1/z). Above the band, z = −exp(−kap), where 1/kap is the amplitude's decay length in cells. The emitter's excitation probability is P = 1/[1+g²|E|/(E²−4Jh²)^(3/2)]. For an emitter tuned to a band edge, the binding energy bb = |E|−2Jh beyond that edge satisfies g² = bb√(bb(4Jh+bb)).

The chain models a lossless transmission line whose cell has two sections with impedance ratio rr and phase lengths 2θ and θ, where θ = π/2+ξ. Its Bloch phase q per cell obeys cos q = (1+rr+1/rr) sin ξ − (2+rr+1/rr) sin³ξ.
-/

open Real

namespace EmitterPhotonBoundStatesInA

/-- For the decaying root z = −exp(−kap) above the band, the energy −Jh(z + 1/z) equals 2Jh cosh(kap). -/
theorem energy_above_band_eq_cosh (kap Jh : ℝ) (hkap : 0 < kap) (hJh : 0 < Jh) :
    (-Jh) * ((-exp (-kap)) - exp kap) = 2 * Jh * cosh kap := by
  simp only [Real.sinh_eq, Real.cosh_eq, Real.tanh_eq_sinh_div_cosh]
  field_simp
  ring

/-- Above the band, with E = 2Jh cosh(kap) and z = −exp(−kap), the combination E + 2Jh·z equals 2Jh sinh(kap). -/
theorem energy_plus_hopping_term_eq_sinh (kap Jh : ℝ) (hkap : 0 < kap) (hJh : 0 < Jh) :
    2 * Jh * cosh kap + 2 * Jh * (-exp (-kap)) = 2 * Jh * sinh kap := by
  simp only [Real.sinh_eq, Real.cosh_eq, Real.tanh_eq_sinh_div_cosh]
  field_simp
  ring

/-- With the edge-tuning relations g² = bb√(bb(4Jh + bb)), |E| = 2Jh + bb and E² − 4Jh² = bb(4Jh + bb) inserted, the expression for the emitter's excitation probability P reduces to (4Jh + bb)/(6Jh + 2bb) for bb > 0. -/
theorem emitter_weight_at_edge_tuning (Jh bb : ℝ) (hJh : 0 < Jh) (hbb : 0 < bb) :
    1 / (1 + bb * √(bb * (4 * Jh + bb)) * (2 * Jh + bb) / (√(bb * (4 * Jh + bb))) ^ 3) = (4 * Jh + bb) / (6 * Jh + 2 * bb) := by
  field_simp
  rw [Real.sq_sqrt (by positivity)]
  ring

/-- The excitation probability at edge tuning, (4Jh + bb)/(6Jh + 2bb), equals 2/3 minus bb/(18Jh + 6bb). -/
theorem emitter_weight_eq_two_thirds_minus_correction (Jh bb : ℝ) (hJh : 0 < Jh) (hbb : 0 < bb) :
    (4 * Jh + bb) / (6 * Jh + 2 * bb) = 2 / 3 - bb / (18 * Jh + 6 * bb) := by
  field_simp
  ring

/-- At sin ξ = 1/(1 + rr), the expression for cos q of the stepped-impedance line equals 1, the value at a band edge. -/
theorem bloch_cosine_eq_one_at_band_edge (rr : ℝ) (hrr : 0 < rr) :
    (1 + rr + 1 / rr) * (1 / (1 + rr)) - (2 + rr + 1 / rr) * (1 / (1 + rr)) ^ 3 = 1 := by
  field_simp
  ring

/-- At the band edge sin ξ = 1/(1 + rr), the magnitude of the cubic term in cos q divided by that of the linear term equals 1/(1 + rr + rr²). -/
theorem cubic_to_linear_ratio_at_band_edge (rr : ℝ) (hrr : 0 < rr) :
    (2 + rr + 1 / rr) / ((1 + rr) ^ 2 * (1 + rr + 1 / rr)) = 1 / (1 + rr + rr ^ 2) := by
  field_simp
  ring

end EmitterPhotonBoundStatesInA
